import Mathlib

/-!
# Spin diffusion barrier around a donor in silicon: half-rate condition and effective moment

A donor electron spin in silicon detunes the flip-flops of two neighbouring ²⁹Si nuclei in a high field B. Its moment ±μₑ is a two-state Markov process at temperature T with correlation time τ. The pair's coherence decays at rate 1/T₂ₙ, and its population difference is held steady. Here p = tanh(μₑB/(k_B·T)) is the donor polarization, u = τ/T₂ₙ, and y = Δ·T₂ₙ, with Δ the magnitude of the difference between the two nuclear Larmor angular frequencies. Rr is the flip-flop rate divided by its value far from the donor, and Den is its denominator; their formulas are taken as hypotheses. The spin diffusion barrier ends where Rr = 1/2. A constant moment μ_eff gives the same barrier when ζ = (μ_eff/μₑ)², equal to 1/y² at that edge, is a root of Q(ζ) = (1+u)²ζ² − p²(1+2u)ζ − u².
-/

open Real

namespace SpinDiffusionBarrierAroundADonor

/-- For positive u, y and p, the quantity 1 − 2·Rr, which vanishes where the flip-flop rate is halved, multiplied by the denominator Den equals u²y⁴ + p²(1+2u)y² − (1+u)². -/
theorem half_rate_condition_with_denominator_cleared (u y p Den Rr : ℝ) (hu : 0 < u) (hy : 0 < y) (hp : 0 < p)
    (eDen : Den = (1 + u + u * y ^ 2) ^ 2 + p ^ 2 * y ^ 2)
    (eRr : Rr = ((1 + u) ^ 2 + u * (1 + u - p ^ 2) * y ^ 2) / Den) :
    (1 - 2 * Rr) * Den = u ^ 2 * y ^ 4 + p ^ 2 * (1 + 2 * u) * y ^ 2 - (1 + u) ^ 2 := by
  subst eRr eDen
  field_simp
  ring

/-- At ζ = p², which corresponds to the thermal mean moment pμₑ, the quadratic Q for the effective moment equals −u²(1 − p⁴). -/
theorem effective_moment_quadratic_at_thermal_mean (u p : ℝ) (hu : 0 < u) (hp : 0 < p) :
    (1 + u) ^ 2 * (p ^ 2) ^ 2 - p ^ 2 * (1 + 2 * u) * p ^ 2 - u ^ 2 = (-u ^ 2) * (1 - p ^ 4) := by
  ring

/-- At ζ = 1, which corresponds to the full moment μₑ, the quadratic Q for the effective moment equals (1+2u)(1 − p²). -/
theorem effective_moment_quadratic_at_full_moment (u p : ℝ) (hu : 0 < u) (hp : 0 < p) :
    (1 + u) ^ 2 * 1 ^ 2 - p ^ 2 * (1 + 2 * u) * 1 - u ^ 2 = (1 + 2 * u) * (1 - p ^ 2) := by
  ring

end SpinDiffusionBarrierAroundADonor
